import Mathlib

/-!
# Truncated forms of the variance of film thickness readings smoothed by a finite spot

The thickness of an oxide film has a random residual with covariance σ² exp(−h²/(2l²)), where h is the distance between two points, σ² the point variance and l the correlation length. An ellipsometer, modelled as linear and noise-free, averages the thickness with a normalised Gaussian weight of standard deviation s along each axis. The variance of the readings, taken here as a premise, is V = σ²/(1 + x). The variable x of the theorems is the positive dimensionless group x = 2s²/l².

To two terms, the expansion of V is σ²(1 − x) for a small spot (x ≪ 1) and (σ²/x)(1 − 1/x) for a large spot (x ≫ 1). Dividing either form by V cancels σ² and multiplies by 1 + x. The theorems give the algebra that simplifies these two ratios.
-/

open Real

namespace TruncatedFormsOfTheVarianceOf

/-- For x > 0, the ratio (1 − x)(1 + x) of the two-term small-spot variance to the full variance equals 1 − x². The truncated form is thus low by the fraction x². -/
theorem small_spot_truncated_to_full_variance_ratio (x : ℝ) (hx : 0 < x) :
    (1 - x) * (1 + x) = 1 - x ^ 2 := by
  ring

/-- For x > 0, the ratio (1/x)(1 − 1/x)(1 + x) of the two-term large-spot variance to the full variance equals 1 − 1/x². The truncated form is thus low by the fraction 1/x². -/
theorem large_spot_truncated_to_full_variance_ratio (x : ℝ) (hx : 0 < x) :
    1 / x * (1 - 1 / x) * (1 + x) = 1 - 1 / x ^ 2 := by
  field_simp
  ring

end TruncatedFormsOfTheVarianceOf
